import Mathlib

/-!
# Derivatives of the SRAM read delay: single array and partitioned macro

SRAM read delay is modelled as bitline delay plus Elmore wire delays. Counts are continuous and all quantities are positive.

First, a single unpartitioned array has M_s cells in K_s columns and M_s/K_s rows. Its bitline delay is a_s per row. Its unbuffered wordline has delay b_s·K_s², where b_s is half the product of the wordline's resistance per cell and capacitance per cell.

Second, a square macro is partitioned into subarrays of fixed size, each with delay T0_s. Here M_s counts the cells of the whole macro. The longest read path runs parallel to the edges, from one corner to the opposite corner and back. It adds the delay g_s·√M_s, where g_s = 4τ√A, τ is the delay per unit length of the global wires with repeaters, and A is the area per cell.
-/

open Real

namespace DerivativesOfTheSramReadDelay

/-- At a fixed cell count M_s, the derivative of the unpartitioned array's delay a_s·M_s/K_s + b_s·K_s² with respect to the column count K_s is −a_s·M_s/K_s² + 2·b_s·K_s. -/
theorem unpartitioned_array_delay_deriv_columns (a_s b_s M_s K_s : ℝ) (ha_s : 0 < a_s) (hb_s : 0 < b_s) (hM_s : 0 < M_s) (hK_s : 0 < K_s) :
    deriv (fun K_s ↦ a_s * M_s / K_s + b_s * K_s ^ 2) K_s = (-a_s) * M_s / K_s ^ 2 + 2 * b_s * K_s := by
  have hder : HasDerivAt (fun K_s ↦ a_s * M_s / K_s + b_s * K_s ^ 2) _ K_s :=
    ((hasDerivAt_const _ (a_s * M_s)).fun_div (hasDerivAt_id' _) (by positivity)).fun_add (((hasDerivAt_id' _).fun_pow 2).const_mul b_s)
  rw [hder.deriv]
  ring

/-- At fixed T0_s and g_s, the growth exponent of the partitioned macro's delay, M_s times the derivative of ln(T0_s + g_s·√M_s) with respect to M_s, equals g_s·√M_s / (2·(T0_s + g_s·√M_s)). This is half the global wires' share of the total delay. -/
theorem partitioned_macro_delay_growth_exponent (M_s T0_s g_s : ℝ) (hM_s : 0 < M_s) (hT0_s : 0 < T0_s) (hg_s : 0 < g_s) :
    M_s * deriv (fun M_s ↦ log (T0_s + g_s * √M_s)) M_s = g_s * √M_s / (2 * (T0_s + g_s * √M_s)) := by
  have hder : HasDerivAt (fun M_s ↦ log (T0_s + g_s * √M_s)) _ M_s :=
    ((((hasDerivAt_id' _).sqrt (by positivity)).const_mul g_s).const_add T0_s).log (by positivity)
  rw [hder.deriv]
  grind

end DerivativesOfTheSramReadDelay
